import Mathlib

/-!
# Coverage of a surface fluorinated through a mobile precursor

A XeF₂ pulse of constant flux F fluorinates a model tungsten surface with site density N_s, initially unmodified. Every arriving molecule is trapped in a mobile precursor and can hop between sites. Each site it meets is independently modified with probability th, which is constant over the molecule's whole stay in the precursor. Over an unmodified site it chemisorbs with probability c, desorbs with probability d, or hops; over a modified site it desorbs with probability q or hops. Each chemisorption modifies one site, and no modified site is removed.

th is the coverage, the fraction of modified sites, and ks = q/(c + d). The dimensionless time is τ = s₀Ft/N_s, with t the time since the pulse began and s₀ = c/(c + d). The rate is g = dth/dτ = (1 − th)/(1 − (1 − ks)·th).
-/

open Real

namespace CoverageOfASurfaceFluorinatedThrough

/-- The derivative of the dimensionless time −ks·ln(1 − th) − (ks − 1)·th with respect to the coverage th is (1 + (ks − 1)·th)/(1 − th). -/
theorem deriv_dimensionless_time_wrt_coverage (th ks : ℝ) (hth : 0 < th) (hks : 0 < ks) (hne : 1 - th ≠ 0) :
    deriv (fun th ↦ (-ks) * log (1 - th) - (ks - 1) * th) th = (1 + (ks - 1) * th) / (1 - th) := by
  have hder : HasDerivAt (fun th ↦ (-ks) * log (1 - th) - (ks - 1) * th) _ th :=
    ((((hasDerivAt_id' _).const_sub 1).log hne).const_mul (-ks)).fun_sub ((hasDerivAt_id' _).const_mul (ks - 1))
  rw [hder.deriv]
  field_simp
  ring

/-- The second derivative of the coverage with respect to τ, written as g·dg/dth, equals −ks·(1 − th)/(1 − (1 − ks)·th)³. -/
theorem second_deriv_coverage_wrt_dimensionless_time (th ks g : ℝ) (hth : 0 < th) (hks : 0 < ks) (hne : 1 - (1 - ks) * th ≠ 0)
    (hne1 : (1 - (1 - ks) * th) ^ 3 ≠ 0) (eg : g = (1 - th) / (1 - (1 - ks) * th)) :
    g * deriv (fun th ↦ (1 - th) / (1 - (1 - ks) * th)) th = (-ks) * (1 - th) / (1 - (1 - ks) * th) ^ 3 := by
  subst eg
  have hder : HasDerivAt (fun th ↦ (1 - th) / (1 - (1 - ks) * th)) _ th :=
    ((hasDerivAt_id' _).const_sub 1).fun_div (((hasDerivAt_id' _).const_mul (1 - ks)).const_sub 1) hne
  rw [hder.deriv]
  field_simp
  ring

/-- At the coverage th = (2 − 3·ks)/(2·(1 − ks)), the negative of the second derivative of the coverage with respect to τ, ks·(1 − th)/(1 − (1 − ks)·th)³, equals 4/(27·ks·(1 − ks)). -/
theorem neg_second_deriv_at_coverage_eq_four_div (ks : ℝ) (hks : 0 < ks) (hne : (1 - (1 - ks) * ((2 - 3 * ks) / (2 * (1 - ks)))) ^ 3 ≠ 0)
    (hne1 : 2 * (1 - ks) ≠ 0) (hne2 : 27 * ks * (1 - ks) ≠ 0) :
    ks * (1 - (2 - 3 * ks) / (2 * (1 - ks))) / (1 - (1 - ks) * ((2 - 3 * ks) / (2 * (1 - ks)))) ^ 3 = 4 / (27 * ks * (1 - ks)) := by
  grind

end CoverageOfASurfaceFluorinatedThrough
